import Mathlib

/-!
# Field dependence of electron capture by an oxide trap

An electron in a transistor channel is captured by a defect in the gate oxide. The energies of the two states are equal parabolas in a configuration coordinate, crossing between their minima. Er is the relaxation energy, and Dl is the level offset, the energy of the captured minimum minus that of the initial one. The classical capture barrier is (Er + Dl)²/(4·Er).

In a uniform oxide field f, the offset is Dz − q·f·x, where Dz is its zero-field value, q the elementary charge and x the trap's depth from the channel interface. Positive f pushes the electron into the oxide. The thermal energy kT is th. The capture time is a prefactor times the exponential of barrier/th, with the prefactor, Er and Dz independent of f. The field acceleration is minus the derivative of the logarithm of the capture time with respect to f.
-/

open Real

namespace FieldDependenceOfElectronCaptureBy

/-- The derivative of the capture barrier in units of the thermal energy with respect to the field is −q·x/(2·th) times one plus the ratio of level offset to relaxation energy. -/
theorem deriv_capture_exponent_wrt_field (Er Dz q f x th : ℝ) (hEr : 0 < Er) (hDz : 0 < Dz) (hq : 0 < q) (hf : 0 < f) (hx : 0 < x)
    (hth : 0 < th) :
    deriv (fun f ↦ (Er + Dz - q * f * x) ^ 2 / (4 * Er * th)) f = (-q) * x / (2 * th) * (1 + (Dz - q * f * x) / Er) := by
  have hder : HasDerivAt (fun f ↦ (Er + Dz - q * f * x) ^ 2 / (4 * Er * th)) _ f :=
    (((((hasDerivAt_id' _).const_mul q).mul_const x).const_sub (Er + Dz)).fun_pow 2).div_const (4 * Er * th)
  rw [hder.deriv]
  field_simp
  ring

/-- The capture barrier minus the level offset equals (Er − Dl)²/(4·Er), the emission barrier measured from the captured minimum. -/
theorem capture_barrier_sub_offset_eq_emission_barrier (Er Dl : ℝ) (hEr : 0 < Er) (hDl : 0 < Dl) :
    (Er + Dl) ^ 2 / (4 * Er) - Dl = (Er - Dl) ^ 2 / (4 * Er) := by
  field_simp
  ring

/-- The capture barrier in units of the thermal energy equals the square of a field ratio: the distance of f from the field (Er + Dz)/(q·x), at which the barrier vanishes, divided by the thermal field scale 2·√(Er·th)/(q·x). -/
theorem capture_exponent_eq_sq_scaled_field_distance (Er Dz q f x th : ℝ) (hEr : 0 < Er) (hDz : 0 < Dz) (hq : 0 < q) (hf : 0 < f) (hx : 0 < x)
    (hth : 0 < th) :
    (Er + Dz - q * f * x) ^ 2 / (4 * Er * th) = (((Er + Dz) / (q * x) - f) / (2 * √(Er * th) / (q * x))) ^ 2 := by
  field_simp
  rw [Real.sq_sqrt (by positivity)]
  ring

/-- For a trap at depth (Er + Dz)/(2·q·f), half the depth at which the barrier vanishes, the field acceleration equals (Er + Dz)²/(8·Er·th·f). -/
theorem field_acceleration_at_half_barrier_vanishing_depth (Er Dz q f th : ℝ) (hEr : 0 < Er) (hDz : 0 < Dz) (hq : 0 < q) (hf : 0 < f) (hth : 0 < th) :
    q * ((Er + Dz) / (2 * q * f)) / (2 * th) * (1 + (Dz - q * f * ((Er + Dz) / (2 * q * f))) / Er) = (Er + Dz) ^ 2 / (8 * Er * th * f) := by
  field_simp
  ring

end FieldDependenceOfElectronCaptureBy
